import Mathlib

/-!
# Dielectric decrement of a salt solution and the linear term of the Hückel equation

In a dilute salt solution, hydrated ions are spheres (radius a, permittivity ei) in water (permittivity ew); r is distance from a centre. At molar concentration cc the permittivity is ew − al·cc, with relative decrement yy = al·cc/ew. Ionic atmospheres obey the linearised Poisson–Boltzmann equation, with closest approach dd and inverse Debye length k; x = k·dd, with k computed using ew. lb is water's Bjerrum length, z a valence magnitude, Rr the Born radius beyond which the solution is uniform. Per formula unit, nu counts ions, n1 cations, and Bs sums z²·lb/(2·Rr) over ions; zz = |z₊z₋|; nn counts formula units per volume. p is the anion's valence magnitude in the electroneutrality identity, otherwise yy/nn. Free energies per volume and kT are Bs·al·cc²/ew (Born part to first order, divided by Avogadro's number) and G(k) = −[ln(1+k·dd) − k·dd + (k·dd)²/2]/(4π·dd³) (atmosphere).
-/

open Real

namespace DielectricDecrementOfASaltSolution

/-- For a neutral formula unit with n1 cations of valence z and n1·z/p anions of valence −p, the sum of the squared valences equals the number of ions times z·p. -/
theorem sum_of_squared_valences_of_neutral_salt (z p n1 : ℝ) (hz : 0 < z) (hp : 0 < p) (hn1 : 0 < n1) :
    n1 * z ^ 2 + n1 * z / p * p ^ 2 = (n1 + n1 * z / p) * z * p := by
  field_simp
  ring

/-- For a sphere in a uniform applied field of unit strength, the outer potential along the field axis, −r + β·a³/r² with β = (ei − ew)/(ei + 2·ew), agrees at r = a with the potential of a uniform inner field 3·ew/(ei + 2·ew). -/
theorem potential_continuous_at_sphere_surface (a ew ei : ℝ) (ha : 0 < a) (hew : 0 < ew) (hei : 0 < ei) :
    (-a) + (ei - ew) / (ei + 2 * ew) * a ^ 3 / a ^ 2 = (-3) * ew * a / (ei + 2 * ew) := by
  field_simp
  ring

/-- At r = a, ew times the radial derivative of the outer potential equals ei times the radial derivative −3·ew/(ei + 2·ew) of the inner potential, both taken along the axis of a unit applied field. -/
theorem normal_displacement_continuous_at_sphere_surface (a ew ei : ℝ) (ha : 0 < a) (hew : 0 < ew) (hei : 0 < ei) :
    ew * deriv (fun r ↦ (-r) + (ei - ew) / (ei + 2 * ew) * a ^ 3 / r ^ 2) a = (-ei) * 3 * ew / (ei + 2 * ew) := by
  have hder : HasDerivAt (fun r ↦ (-r) + (ei - ew) / (ei + 2 * ew) * a ^ 3 / r ^ 2) _ a :=
    (hasDerivAt_id' _).fun_neg.fun_add ((hasDerivAt_const _ ((ei - ew) / (ei + 2 * ew) * a ^ 3)).fun_div ((hasDerivAt_id' _).fun_pow 2) (by positivity))
  rw [hder.deriv]
  field_simp
  ring

/-- The expression 3·ew·(ei − ew)/(ei + 2·ew) for the initial slope of the permittivity against the volume fraction of the spheres equals −(3/2)·ew times 1 − 3·ei/(ei + 2·ew). -/
theorem permittivity_slope_with_three_halves_factored_out (ew ei : ℝ) (hew : 0 < ew) (hei : 0 < ei) :
    3 * ew * (ei - ew) / (ei + 2 * ew) = (-(3 / 2)) * ew * (1 - 3 * ei / (ei + 2 * ew)) := by
  field_simp
  ring

/-- The shift of an ion's Born self-energy in units of kT, when the permittivity falls from ew to ew − al·cc, has the derivative z²·lb·al/(2·Rr·ew) with respect to cc at cc = 0. -/
theorem initial_slope_of_born_self_energy_shift (ew Rr lb z al : ℝ) (hew : 0 < ew) (hRr : 0 < Rr) (hlb : 0 < lb) (hz : 0 < z)
    (hal : 0 < al) (hne : ew - al * 0 ≠ 0) :
    deriv (fun cc ↦ z ^ 2 * lb / (2 * Rr) * (ew / (ew - al * cc) - 1)) 0 = z ^ 2 * lb * al / (2 * Rr * ew) := by
  have hder : HasDerivAt (fun cc ↦ z ^ 2 * lb / (2 * Rr) * (ew / (ew - al * cc) - 1)) _ 0 :=
    (((hasDerivAt_const _ ew).fun_div (((hasDerivAt_id' _).const_mul al).const_sub ew) (by positivity)).sub_const 1).const_mul (z ^ 2 * lb / (2 * Rr))
  rw [hder.deriv]
  grind

/-- For the Born free energy F = Bs·al·cc²/ew, the contribution (cc·dF/dcc − F)/(nu·cc) to the osmotic coefficient equals C·cc/2, where C = 2·al·Bs/(nu·ew) is the Hückel coefficient. -/
theorem born_osmotic_coefficient_is_half_huckel_term (ew al Bs nu cc : ℝ) (hew : 0 < ew) (hal : 0 < al) (hBs : 0 < Bs) (hnu : 0 < nu)
    (hcc : 0 < cc) :
    (cc * deriv (fun cc ↦ Bs * al * cc ^ 2 / ew) cc - Bs * al * cc ^ 2 / ew) / (nu * cc) = 2 * al * Bs / (nu * ew) * cc / 2 := by
  have hder : HasDerivAt (fun cc ↦ Bs * al * cc ^ 2 / ew) _ cc :=
    (((hasDerivAt_id' _).fun_pow 2).const_mul (Bs * al)).div_const ew
  rw [hder.deriv]
  field_simp
  ring

/-- The derivative of the atmosphere free energy G(k) with respect to the inverse Debye length k is −k²/(4π·(1 + k·dd)). -/
theorem atmosphere_free_energy_deriv_inverse_debye_length (k dd : ℝ) (hk : 0 < k) (hdd : 0 < dd) :
    deriv (fun k ↦ (-(log (1 + k * dd) - k * dd + (k * dd) ^ 2 / 2)) / (4 * π * dd ^ 3)) k = (-k ^ 2) / (4 * π * (1 + k * dd)) := by
  have hder : HasDerivAt (fun k ↦ (-(log (1 + k * dd) - k * dd + (k * dd) ^ 2 / 2)) / (4 * π * dd ^ 3)) _ k :=
    ((((((hasDerivAt_id' _).mul_const dd).const_add 1).log (by positivity)).fun_sub ((hasDerivAt_id' _).mul_const dd)).fun_add ((((hasDerivAt_id' _).mul_const dd).fun_pow 2).div_const 2)).fun_neg.div_const (4 * π * dd ^ 3)
  rw [hder.deriv]
  field_simp
  ring

/-- With k computed using ew, the atmosphere free energy G(k/√(1 − yy)) has the derivative −k³/(8π·(1 + k·dd)) with respect to the relative decrement yy at yy = 0. -/
theorem atmosphere_free_energy_initial_slope_in_decrement (k dd : ℝ) (hk : 0 < k) (hdd : 0 < dd) (hne : √(1 - 0) ≠ 0) :
    deriv (fun yy ↦ (-(log (1 + k * dd / √(1 - yy)) - k * dd / √(1 - yy) + (k * dd) ^ 2 / (2 * (1 - yy)))) / (4 * π * dd ^ 3)) 0 = (-k ^ 3) / (8 * π * (1 + k * dd)) := by
  have hder : HasDerivAt (fun yy ↦ (-(log (1 + k * dd / √(1 - yy)) - k * dd / √(1 - yy) + (k * dd) ^ 2 / (2 * (1 - yy)))) / (4 * π * dd ^ 3)) _ 0 :=
    ((((((hasDerivAt_const _ (k * dd)).fun_div (((hasDerivAt_id' _).const_sub 1).sqrt (by positivity)) (by positivity)).const_add 1).log (by positivity)).fun_sub ((hasDerivAt_const _ (k * dd)).fun_div (((hasDerivAt_id' _).const_sub 1).sqrt (by positivity)) (by positivity))).fun_add ((hasDerivAt_const _ ((k * dd) ^ 2)).fun_div (((hasDerivAt_id' _).const_sub 1).const_mul 2) (by positivity))).fun_neg.div_const (4 * π * dd ^ 3)
  rw [hder.deriv]
  field_simp
  ring

/-- With κ = √(4π·lb·nu·zz·nn), the derivative of G(κ) with respect to nn, divided by nu, is the Debye–Hückel term −zz·lb·κ/(2·(1 + κ·dd)) of the logarithm of the mean activity coefficient. -/
theorem debye_huckel_term_from_atmosphere_free_energy (lb nu dd zz nn : ℝ) (hlb : 0 < lb) (hnu : 0 < nu) (hdd : 0 < dd) (hzz : 0 < zz)
    (hnn : 0 < nn) :
    deriv (fun nn ↦ (-(log (1 + dd * √(4 * π * lb * nu * zz * nn)) - dd * √(4 * π * lb * nu * zz * nn) + dd ^ 2 * 4 * π * lb * nu * zz * nn / 2)) / (4 * π * dd ^ 3)) nn / nu = (-zz) * lb * √(4 * π * lb * nu * zz * nn) / (2 * (1 + dd * √(4 * π * lb * nu * zz * nn))) := by
  have hder : HasDerivAt (fun nn ↦ (-(log (1 + dd * √(4 * π * lb * nu * zz * nn)) - dd * √(4 * π * lb * nu * zz * nn) + dd ^ 2 * 4 * π * lb * nu * zz * nn / 2)) / (4 * π * dd ^ 3)) _ nn :=
    ((((((((hasDerivAt_id' _).const_mul (4 * π * lb * nu * zz)).sqrt (by positivity)).const_mul dd).const_add 1).log (by positivity)).fun_sub ((((hasDerivAt_id' _).const_mul (4 * π * lb * nu * zz)).sqrt (by positivity)).const_mul dd)).fun_add (((hasDerivAt_id' _).const_mul (dd ^ 2 * 4 * π * lb * nu * zz)).div_const 2)).fun_neg.div_const (4 * π * dd ^ 3)
  rw [hder.deriv]
  field_simp
  ring

/-- With κ = √(4π·lb·nu·zz·nn) and relative decrement p·nn, the derivative with respect to nn of the first-order free energy term −p·nn·κ³/(8π·(1 + κ·dd)), divided by nu, is Δ = −zz·lb·κ·p·nn·(5 + 4·κ·dd)/(4·(1 + κ·dd)²). -/
theorem decrement_correction_to_debye_huckel_term (lb nu dd zz nn p : ℝ) (hlb : 0 < lb) (hnu : 0 < nu) (hdd : 0 < dd) (hzz : 0 < zz)
    (hnn : 0 < nn) (hp : 0 < p) :
    deriv (fun nn ↦ (-p) * nn * (√(4 * π * lb * nu * zz * nn)) ^ 3 / (8 * π * (1 + dd * √(4 * π * lb * nu * zz * nn)))) nn / nu = (-zz) * lb * √(4 * π * lb * nu * zz * nn) * p * nn * (5 + 4 * dd * √(4 * π * lb * nu * zz * nn)) / (4 * (1 + dd * √(4 * π * lb * nu * zz * nn)) ^ 2) := by
  have hder : HasDerivAt (fun nn ↦ (-p) * nn * (√(4 * π * lb * nu * zz * nn)) ^ 3 / (8 * π * (1 + dd * √(4 * π * lb * nu * zz * nn)))) _ nn :=
    (((hasDerivAt_id' _).const_mul (-p)).fun_mul ((((hasDerivAt_id' _).const_mul (4 * π * lb * nu * zz)).sqrt (by positivity)).fun_pow 3)).fun_div ((((((hasDerivAt_id' _).const_mul (4 * π * lb * nu * zz)).sqrt (by positivity)).const_mul dd).const_add 1).const_mul (8 * π)) (by positivity)
  rw [hder.deriv]
  grind

/-- One minus x·(5 + 4x)/(4·(1 + x)²) equals the screening factor (4 + 3x)/(4·(1 + x)²). The subtracted quantity is the ratio of |Δ| to the Hückel term C·cc when all Born radii equal dd. -/
theorem screening_factor_of_huckel_term (x : ℝ) (hx : 0 < x) :
    1 - x * (5 + 4 * x) / (4 * (1 + x) ^ 2) = (4 + 3 * x) / (4 * (1 + x) ^ 2) := by
  field_simp
  ring

/-- For x > 0, the linear bound 5x/4 exceeds the ratio x·(5 + 4x)/(4·(1 + x)²) by exactly x²·(6 + 5x)/(4·(1 + x)²). -/
theorem gap_between_correction_ratio_and_linear_bound (x : ℝ) (hx : 0 < x) :
    5 * x / 4 - x * (5 + 4 * x) / (4 * (1 + x) ^ 2) = x ^ 2 * (6 + 5 * x) / (4 * (1 + x) ^ 2) := by
  field_simp
  ring

end DielectricDecrementOfASaltSolution
